import Mathlib

/-!
# The pressure limit of radical growth in hydrogen and oxygen: dilution and temperature

In a uniform ideal gas of hydrogen, oxygen and a diluent, radicals multiply below a limit pressure and die out above it. Branching is H + O₂ → OH + O, and termination is H + O₂ + M → HO₂ + M. Reactions between radicals and wall losses are left out, HO₂ returns no radical, and the diluent acts only as a third body M.

x is the mole fraction of the diluent, and r is its third-body efficiency divided by the mean efficiency of the hydrogen-oxygen base mixture. In units of the undiluted limit at the same temperature, the limit pressure is 1/(1 + (r − 1)x).

y is the temperature. The branching coefficient is proportional to exp(−s/y), with s a constant temperature, and the termination coefficient to 1/y. At fixed composition and constant efficiencies, the limit pressure is then proportional to y² exp(−s/y).
-/

open Real

namespace ThePressureLimitOfRadicalGrowth

/-- At the limit, the partial pressure of the base mixture plus r times that of the diluent equals the limit pressure of the undiluted base mixture. Pressures are in units of this undiluted limit. -/
theorem partial_pressures_at_limit_lie_on_line (x r : ℝ) (hx : 0 < x) (hr : 0 < r) (hne : 1 + (r - 1) * x ≠ 0) :
    (1 - x) / (1 + (r - 1) * x) + r * x / (1 + (r - 1) * x) = 1 := by
  grind

/-- The logarithmic slope d ln p / d ln y of a limit pressure p proportional to y² exp(−s/y) is 2 + s/y. -/
theorem log_slope_of_limit_pressure_in_temperature (y s : ℝ) (hy : 0 < y) (hs : 0 < s) :
    y * deriv (fun y ↦ log (y ^ 2 * exp ((-s) / y))) y = 2 + s / y := by
  have hder : HasDerivAt (fun y ↦ log (y ^ 2 * exp ((-s) / y))) _ y :=
    (((hasDerivAt_id' _).fun_pow 2).fun_mul ((hasDerivAt_const _ (-s)).fun_div (hasDerivAt_id' _) (by positivity)).exp).log (by positivity)
  rw [hder.deriv]
  field_simp
  ring

end ThePressureLimitOfRadicalGrowth
